import Mathlib

/-!
# Depletion of n-type silicon around a cylindrical pore

A long cylindrical pore of radius rs depletes n-type silicon out to the radius Rs, measured from the pore axis. The donors are uniform and fully ionised, depletion is abrupt, and hole charge is neglected. The coefficient k is qN/ε, with elementary charge q, donor density N and permittivity ε; rho is the distance from the axis.

For an isolated pore and rs ≤ rho ≤ Rs, Gauss's law gives the radial field −(k/2)(Rs² − rho²)/rho. The band bending, the potential of neutral silicon minus the local potential, is u = (k/4)[2Rs² log(Rs/rho) − Rs² + rho²], where log is the natural logarithm.

The ratio z is Rs/rs, and ds = Rs − rs is the depth of the depleted shell. In an array of parallel pores, ps is the pitch between neighbouring axes, so the thinnest wall has thickness ps − 2rs.
-/

open Real

namespace DepletionOfNTypeSiliconAround

/-- The derivative of the band bending u with respect to rho equals the radial field −(k/2)(Rs² − rho²)/rho. -/
theorem band_bending_deriv_eq_radial_field (rho Rs k : ℝ) (hrho : 0 < rho) (hRs : 0 < Rs) (hk : 0 < k) :
    deriv (fun rho ↦ k / 4 * (2 * Rs ^ 2 * log (Rs / rho) - Rs ^ 2 + rho ^ 2)) rho = (-k) / 2 * (Rs ^ 2 - rho ^ 2) / rho := by
  have hder : HasDerivAt (fun rho ↦ k / 4 * (2 * Rs ^ 2 * log (Rs / rho) - Rs ^ 2 + rho ^ 2)) _ rho :=
    ((((((hasDerivAt_const _ Rs).fun_div (hasDerivAt_id' _) (by positivity)).log (by positivity)).const_mul (2 * Rs ^ 2)).sub_const (Rs ^ 2)).fun_add ((hasDerivAt_id' _).fun_pow 2)).const_mul (k / 4)
  rw [hder.deriv]
  field_simp
  ring

/-- The band bending u vanishes at the depletion edge rho = Rs. -/
theorem band_bending_zero_at_depletion_edge (Rs k : ℝ) (hRs : 0 < Rs) (hk : 0 < k) :
    k / 4 * (2 * Rs ^ 2 * log (Rs / Rs) - Rs ^ 2 + Rs ^ 2) = 0 := by
  norm_num

/-- The derivative of the band bending u with respect to rho vanishes at the depletion edge rho = Rs. -/
theorem band_bending_deriv_zero_at_depletion_edge (Rs k : ℝ) (hRs : 0 < Rs) (hk : 0 < k) :
    deriv (fun rho ↦ k / 4 * (2 * Rs ^ 2 * log (Rs / rho) - Rs ^ 2 + rho ^ 2)) Rs = 0 := by
  have hder : HasDerivAt (fun rho ↦ k / 4 * (2 * Rs ^ 2 * log (Rs / rho) - Rs ^ 2 + rho ^ 2)) _ Rs :=
    ((((((hasDerivAt_const _ Rs).fun_div (hasDerivAt_id' _) (by positivity)).log (by positivity)).const_mul (2 * Rs ^ 2)).sub_const (Rs ^ 2)).fun_add ((hasDerivAt_id' _).fun_pow 2)).const_mul (k / 4)
  rw [hder.deriv]
  field_simp
  ring

/-- With Rs = z·rs, the band bending at the pore surface equals k·rs²/4 times the dimensionless function 2z² log z − z² + 1. -/
theorem surface_band_bending_in_scaled_form (rs k z : ℝ) (hrs : 0 < rs) (hk : 0 < k) (hz : 0 < z) :
    k / 4 * (2 * (z * rs) ^ 2 * log (z * rs / rs) - (z * rs) ^ 2 + rs ^ 2) = k * rs ^ 2 / 4 * (2 * z ^ 2 * log z - z ^ 2 + 1) := by
  field_simp

/-- For z > 0, the dimensionless surface band bending 2z² log z − z² + 1 has the derivative 4z log z with respect to z. -/
theorem scaled_surface_band_bending_deriv (z : ℝ) (hz : 0 < z) :
    deriv (fun z ↦ 2 * z ^ 2 * log z - z ^ 2 + 1) z = 4 * z * log z := by
  have hder : HasDerivAt (fun z ↦ 2 * z ^ 2 * log z - z ^ 2 + 1) _ z :=
    (((((hasDerivAt_id' _).fun_pow 2).const_mul 2).fun_mul ((hasDerivAt_id' _).log (by positivity))).fun_sub ((hasDerivAt_id' _).fun_pow 2)).add_const 1
  rw [hder.deriv]
  field_simp
  ring

/-- The field magnitude in the shell, (k/2)(Rs² − rho²)/rho, equals the linear flat-surface form k(Rs − rho) times the curvature factor (Rs + rho)/(2rho). -/
theorem field_magnitude_eq_planar_field_times_curvature_factor (rho Rs k : ℝ) (hrho : 0 < rho) (hRs : 0 < Rs) (hk : 0 < k) :
    k / 2 * (Rs ^ 2 - rho ^ 2) / rho = k * (Rs - rho) * (Rs + rho) / (2 * rho) := by
  ring

/-- At the pore surface rho = rs, with Rs = rs + ds, the curvature factor (Rs + rho)/(2rho) equals 1 + ds/(2rs). -/
theorem curvature_factor_at_pore_surface (rs ds : ℝ) (hrs : 0 < rs) (hds : 0 < ds) :
    (rs + ds + rs) / (2 * rs) = 1 + ds / (2 * rs) := by
  field_simp
  ring

/-- The wall thickness ps − 2rs minus twice the shell depth Rs − rs equals the pitch minus twice the depletion radius, ps − 2Rs. -/
theorem wall_minus_two_depths_eq_pitch_minus_two_depletion_radii (rs Rs ps : ℝ) (hrs : 0 < rs) (hRs : 0 < Rs) (hps : 0 < ps) :
    ps - 2 * rs - 2 * (Rs - rs) = ps - 2 * Rs := by
  ring

end DepletionOfNTypeSiliconAround
